import Mathlib

/-!
# S-uncoupling in doublet states of a diatomic molecule: algebra for the Hill–Van Vleck formula

Consider one vibrational level of a diatomic doublet state, with spin–orbit constant A and rotational constant B > 0, neglecting other levels and spin–rotation coupling. The orbital, spin and total angular momenta have axial projections Λ > 0, Σ = ±1/2 and Ω = Λ + Σ. In this case (a) basis, the Hamiltonian divided by B has diagonal elements YΛΣ + J(J + 1) − Ω² + 1/2, where Y = A/B. The operator N², the squared angular momentum without spin, has diagonal elements J(J + 1) + 3/4 − 2ΩΣ. For J ≥ Λ + 1/2, S-uncoupling mixes the two Σ states, giving energies B(X ± W), with X = (J + 1/2)² − Λ² and W² = X + (Y − 2)²Λ²/4.

In the theorems, L is Λ, Js is the total angular momentum quantum number J, Ys is Y, u is X, and qs is J + 1/2.
-/

open Real

namespace SUncouplingInDoubletStatesOf

/-- For Σ = +1/2 and Ω = Λ + 1/2, the diagonal element of the Hamiltonian divided by B equals (J + 1/2)² − Λ² + (Y − 2)Λ/2. -/
theorem hamiltonian_diagonal_spin_up (L Js Ys : ℝ) (hL : 0 < L) (hJs : 0 < Js) :
    Ys * L / 2 + Js * (Js + 1) - (L + 1 / 2) ^ 2 + 1 / 2 = (Js + 1 / 2) ^ 2 - L ^ 2 + (Ys - 2) * L / 2 := by
  ring

/-- For Σ = −1/2 and Ω = Λ − 1/2, the diagonal element of the Hamiltonian divided by B equals (J + 1/2)² − Λ² − (Y − 2)Λ/2. -/
theorem hamiltonian_diagonal_spin_down (L Js Ys : ℝ) (hL : 0 < L) (hJs : 0 < Js) :
    (-Ys) * L / 2 + Js * (Js + 1) - (L - 1 / 2) ^ 2 + 1 / 2 = (Js + 1 / 2) ^ 2 - L ^ 2 - (Ys - 2) * L / 2 := by
  ring

/-- The squared ladder factor J(J + 1) − Ω(Ω − 1) of the S-uncoupling element, taken at Ω = Λ + 1/2, equals X = (J + 1/2)² − Λ². -/
theorem uncoupling_ladder_factor_squared (L Js : ℝ) (hL : 0 < L) (hJs : 0 < Js) :
    Js * (Js + 1) - (L + 1 / 2) * (L - 1 / 2) = (Js + 1 / 2) ^ 2 - L ^ 2 := by
  ring

/-- For Σ = +1/2 and Ω = Λ + 1/2, the diagonal element J(J + 1) + 3/4 − 2ΩΣ of N² equals (J + 1/2)² − Λ. -/
theorem n_squared_diagonal_spin_up (L Js : ℝ) (hL : 0 < L) (hJs : 0 < Js) :
    Js * (Js + 1) + 3 / 4 - (L + 1 / 2) = (Js + 1 / 2) ^ 2 - L := by
  ring

/-- For Σ = −1/2 and Ω = Λ − 1/2, the diagonal element J(J + 1) + 3/4 − 2ΩΣ of N² equals (J + 1/2)² + Λ. -/
theorem n_squared_diagonal_spin_down (L Js : ℝ) (hL : 0 < L) (hJs : 0 < Js) :
    Js * (Js + 1) + 3 / 4 + (L - 1 / 2) = (Js + 1 / 2) ^ 2 + L := by
  ring

/-- For X > 0 and J + 1/2 = √(X + Λ²), the quantity 4 + 4X/Λ², which is the squared modulus of the branch points Y = 2 ± 2i√X/Λ of W, equals (2(J + 1/2)/Λ)². -/
theorem branch_point_modulus_squared (L u qs : ℝ) (hL : 0 < L) (hu : 0 < u) (eqs : qs = √(u + L ^ 2)) :
    4 + 4 * u / L ^ 2 = (2 * qs / L) ^ 2 := by
  subst eqs
  field_simp
  rw [Real.sq_sqrt (by positivity)]
  ring

end SUncouplingInDoubletStatesOf
